import Mathlib

/-!
# Spin response of a Fermi liquid and the sign of the interaction term

Consider an isotropic, three-dimensional spin-1/2 Fermi liquid at zero temperature and fixed chemical potential. N0 is the density of states per volume at the Fermi level for both spins. A field adds the Zeeman energy −σ·hz for spin σ = ±1, and the Fermi surface of spin σ moves outward by σ·u in energy units. The symbol b is Bₗ = Fₗᵃ/(2l+1), where Fₗᵃ is the spin-antisymmetric Landau parameter. With b = B₀, the energy change per volume to second order is W(u) = N0·((1 + b)·u²/2 − hz·u).

In spin harmonic l, the deviation from local equilibrium is 1 + b times the deviation from global equilibrium. Taking the energy derivative of the Fermi step as a positive instead of a negative delta function gives the wrong factor 1 − b. Both theorems assume b > 0.
-/

open Real

namespace SpinResponseOfAFermiLiquid

/-- For positive hz, N0 and b = B₀, the derivative of the energy W(u) with respect to the Fermi-surface displacement u vanishes at u = hz/(1 + b). -/
theorem polarization_energy_stationary (hz N0 b : ℝ) (hhz : 0 < hz) (hN0 : 0 < N0) (hb : 0 < b) :
    deriv (fun u ↦ N0 * ((1 + b) * u ^ 2 / 2 - hz * u)) (hz / (1 + b)) = 0 := by
  have hder : HasDerivAt (fun u ↦ N0 * ((1 + b) * u ^ 2 / 2 - hz * u)) _ (hz / (1 + b)) :=
    (((((hasDerivAt_id' _).fun_pow 2).const_mul (1 + b)).div_const 2).fun_sub ((hasDerivAt_id' _).const_mul hz)).const_mul N0
  rw [hder.deriv]
  grind

/-- For b > 0, the relative error of the wrong factor 1 − b with respect to the correct factor 1 + b is −2b/(1 + b). -/
theorem relative_error_of_wrong_sign_factor (b : ℝ) (hb : 0 < b) :
    (1 - b) / (1 + b) - 1 = (-2) * b / (1 + b) := by
  field_simp
  ring

end SpinResponseOfAFermiLiquid
